import Mathlib

/-!
# Slope of the centre response to an assist strip in projection imaging

A narrow clear line on an opaque, thin mask is imaged by an aberration-free lens of numerical aperture NA at vacuum wavelength λ, in focus. A second, much narrower clear strip, the assist, lies at the image-side distance d from the line, centre to centre. Two equally strong, mutually incoherent source points at opposite edges of the pupil light the mask, with the electric field parallel to the strips. Both strips are narrow compared with λ/NA, and ε is the ratio of the assist's width to the line's width. To first order in ε, the assist changes the intensity at the line's centre by the fraction 2ε · sin v / v. Here v = 4π · NA · d/λ is the dimensionless distance of the assist, and sin v / v is called the centre response.
-/

open Real

namespace SlopeOfTheCentreResponseTo

/-- For v > 0, the derivative of the centre response sin v / v with respect to v is (v cos v − sin v) / v². -/
theorem deriv_centre_response (v : ℝ) (hv : 0 < v) :
    deriv (fun v ↦ sin v / v) v = (v * cos v - sin v) / v ^ 2 := by
  have hder : HasDerivAt (fun v ↦ sin v / v) _ v :=
    (hasDerivAt_id' _).sin.fun_div (hasDerivAt_id' _) (by positivity)
  rw [hder.deriv]
  ring

/-- For v > 0, the numerator v cos v − sin v of the centre response's slope has the derivative −v sin v with respect to v. -/
theorem deriv_numerator_of_response_slope (v : ℝ) (hv : 0 < v) :
    deriv (fun v ↦ v * cos v - sin v) v = (-v) * sin v := by
  have hder : HasDerivAt (fun v ↦ v * cos v - sin v) _ v :=
    ((hasDerivAt_id' _).fun_mul (hasDerivAt_id' _).cos).fun_sub (hasDerivAt_id' _).sin
  rw [hder.deriv]
  ring

end SlopeOfTheCentreResponseTo
